import Mathlib

/-!
# Threshold for recombination-enhanced dislocation glide in 4H-SiC with light-induced heating

A partial dislocation in illuminated 4H-SiC jumps at rate ν·exp(−E/kT) + ηR·exp(−(E−ΔE)/kT), with R the recombination rate per site, ΔE the barrier reduction, and ν, η, ΔE temperature-independent. At stage temperature T₀, the second, enhanced term dominates above R₀ = (ν/η)·exp(−ΔE/kT₀). Steady heating by the light gives T = T₀ + θR, with θ constant. Put u = ln(R/R₀), g = ΔE/kT₀ and δ = θR₀/T₀. For 0 < u < g, enhanced glide dominates when δ < D(u) = u·exp(−u)/(g−u). To first order in δ, heating raises the threshold by the fraction gδ, proportional to exp(−ΔE/kT₀)/T₀² at fixed θ.

In the theorems, u is ln(R/R₀), gg is g, tt is T₀, and dE is ΔE/k, the barrier reduction divided by Boltzmann's constant.
-/

open Real

namespace ThresholdForRecombinationEnhancedDislocationGlide

/-- For u > 0, g > 0 and u ≠ g, the function D(u) = u·exp(−u)/(g−u) in the glide crossover condition has the logarithmic derivative D′(u)/D(u) = (u² − gu + g)/(u(g−u)). -/
theorem log_derivative_of_crossover_function (u gg : ℝ) (hu : 0 < u) (hgg : 0 < gg) (hne : u * exp (-u) / (gg - u) ≠ 0)
    (hne1 : gg - u ≠ 0) (hne2 : u * (gg - u) ≠ 0) :
    deriv (fun u ↦ u * exp (-u) / (gg - u)) u / (u * exp (-u) / (gg - u)) = (u ^ 2 - gg * u + gg) / (u * (gg - u)) := by
  have hder : HasDerivAt (fun u ↦ u * exp (-u) / (gg - u)) _ u :=
    ((hasDerivAt_id' _).fun_mul (hasDerivAt_id' _).fun_neg.exp).fun_div ((hasDerivAt_id' _).const_sub gg) hne1
  rw [hder.deriv]
  field_simp
  ring

/-- For positive ΔE/k and T₀, the factor f(T₀) = exp(−ΔE/kT₀)/T₀², which carries the stage-temperature dependence of the first-order relative threshold shift at fixed θ, has the local exponent T₀·f′(T₀)/f(T₀) = ΔE/kT₀ − 2. -/
theorem local_temperature_exponent_of_first_threshold_correction (dE tt : ℝ) (hdE : 0 < dE) (htt : 0 < tt) :
    tt * deriv (fun tt ↦ exp ((-dE) / tt) / tt ^ 2) tt / (exp ((-dE) / tt) / tt ^ 2) = dE / tt - 2 := by
  have hder : HasDerivAt (fun tt ↦ exp ((-dE) / tt) / tt ^ 2) _ tt :=
    ((hasDerivAt_const _ (-dE)).fun_div (hasDerivAt_id' _) (by positivity)).exp.fun_div ((hasDerivAt_id' _).fun_pow 2) (by positivity)
  rw [hder.deriv]
  field_simp
  ring

end ThresholdForRecombinationEnhancedDislocationGlide
